import Mathlib

/-!
# Field-driven motion of a DMI-stabilised Néel domain wall

A straight domain wall in a perpendicularly magnetised film with interfacial Dzyaloshinskii–Moriya interaction (DMI) is driven by a perpendicular field of induction B. It is a rigid profile with position q, width parameter w and uniform in-plane angle y, measured from the Néel orientation favoured by DMI. With d the magnitude of the DMI constant and k the transverse anisotropy constant, its angle-dependent energy per area is σ = −πd cos y + 2wk cos²y.

G is the gyromagnetic ratio, s the Gilbert damping, and pd and qd stand for the time derivatives dy/dt and dq/dt. Without transverse anisotropy, the equations of motion, taken as premises from the Landau–Lifshitz–Gilbert equation, are

(1) qd − s·w·pd = v0 sin y,
(2) pd + s·qd/w = G·B.

Here v0 = πGd/(2Ms) is the largest steady velocity, Ms the saturation magnetisation, and bc the field at which v0 is reached.
-/

open Real

namespace FieldDrivenMotionOfADmi

/-- Without transverse anisotropy, let the wall angle turn at the rate pd = G(B − bc sin y)/(1 + s²), with bc = s·v0/(G·w), and let the wall velocity qd be given by equation (1). Then these two rates satisfy equation (2), pd + s·qd/w = G·B. -/
theorem angle_rate_and_velocity_satisfy_second_equation_of_motion (y G s w v0 B bc pd qd : ℝ) (hG : 0 < G) (hs : 0 < s) (hw : 0 < w) (hv0 : 0 < v0)
    (hB : 0 < B) (ebc : bc = s * v0 / (G * w))
    (epd : pd = G * (B - bc * sin y) / (1 + s ^ 2)) (eqd : qd = s * w * pd + v0 * sin y) :
    pd + s * qd / w = G * B := by
  subst eqd epd ebc
  field_simp
  ring

/-- With transverse anisotropy, the derivative of the wall energy per area σ with respect to the angle y, at fixed width w, is πd sin y (1 − κ cos y), where κ = 4wk/(πd). -/
theorem wall_energy_derivative_with_transverse_anisotropy (y d w k : ℝ) (hd : 0 < d) (hw : 0 < w) (hk : 0 < k) :
    deriv (fun y ↦ (-π) * d * cos y + 2 * w * k * (cos y) ^ 2) y = π * d * sin y * (1 - 4 * w * k / (π * d) * cos y) := by
  have hder : HasDerivAt (fun y ↦ (-π) * d * cos y + 2 * w * k * (cos y) ^ 2) _ y :=
    ((hasDerivAt_id' _).cos.const_mul ((-π) * d)).fun_add (((hasDerivAt_id' _).cos.fun_pow 2).const_mul (2 * w * k))
  rw [hder.deriv]
  field_simp
  ring

end FieldDrivenMotionOfADmi
